import Mathlib

/-!
# Diffusion of a metal donor that pairs with immobile acceptors

In a crystal at uniform temperature, mobile metal donors bind reversibly to immobile acceptors of uniform total density N. The pairs are neutral and immobile, with at most one donor per acceptor. The density of unpaired metal is m. The association constant q is the equilibrium density of pairs divided by the product of the densities of unpaired metal and unpaired acceptors. With pairing in equilibrium, the total metal density is m + qNm/(1 + qm).

For the decay in time, the metal is so dilute that acceptor depletion and drift in the electric field are neglected. Unpaired metal has diffusivity D, a is the capture rate per unpaired metal atom, and v is the breaking rate per pair. A sinusoidal modulation has squared wave number u. Its decay rates λ are the roots of the characteristic polynomial λ² − (Du + a + v)λ + vDu.
-/

open Real

namespace DiffusionOfAMetalDonorThat

/-- The reciprocal of the derivative of the total metal density with respect to the unpaired metal density m is 1/(1 + qN/(1 + qm)²), if this derivative is nonzero. -/
theorem reciprocal_deriv_total_metal_density (m q N : ℝ) (hm : 0 < m) (hq : 0 < q) (hN : 0 < N)
    (hne : deriv (fun m ↦ m + q * N * m / (1 + q * m)) m ≠ 0) :
    1 / deriv (fun m ↦ m + q * N * m / (1 + q * m)) m = 1 / (1 + q * N / (1 + q * m) ^ 2) := by
  have hder : HasDerivAt (fun m ↦ m + q * N * m / (1 + q * m)) _ m :=
    (hasDerivAt_id' _).fun_add (((hasDerivAt_id' _).const_mul (q * N)).fun_div (((hasDerivAt_id' _).const_mul q).const_add 1) (by positivity))
  rw [hder.deriv]
  ring

/-- At λ = a + v, the sum of the capture and breaking rates, the characteristic polynomial of the decay rates has the value −aDu. -/
theorem decay_polynomial_at_sum_of_capture_and_breaking_rates (D a v u : ℝ) (hD : 0 < D) (ha : 0 < a) (hv : 0 < v) (hu : 0 < u) :
    (a + v) ^ 2 - (D * u + a + v) * (a + v) + v * D * u = (-a) * D * u := by
  ring

end DiffusionOfAMetalDonorThat
